import Mathlib

/-!
# Elastic stresses and stored energy in closing a sinusoidal gap between thick wafers

Two thick wafers bond by closing a small-slope gap hh·(1−cos(kx)); hh is half its peak-to-valley height, LL its wavelength, and k = 2π/LL. Each wafer is an isotropic, linearly elastic half-space in plane strain, with Young's modulus Ey and Poisson ratio nu; x runs along the interface and z is depth. A shear-free surface pressure p0·cos(kx) produces the stresses (tension positive)

sxx = −p0·(1−kz)·exp(−kz)·cos(kx),
szz = −p0·(1+kz)·exp(−kz)·cos(kx),
σxz = −p0·kz·exp(−kz)·sin(kx).

The normal strains are exx and ezz. Es is the contact modulus: 1/Es sums (1−nu²)/Ey over both wafers. Taken as given are the closing pressure amplitude P = Es·k·hh/2 and the stored energy per unit area, Es·k·hh²/8 from the surface work and P²/(2·Es·k) from the bulk energy density. All variables, including x, z and nu, are assumed positive.
-/

open Real

namespace ElasticStressesAndStoredEnergyIn

/-- The stresses satisfy the equilibrium equation along the interface, ∂sxx/∂x = −∂σxz/∂z. -/
theorem stress_equilibrium_along_interface (x z k p0 : ℝ) (hx : 0 < x) (hz : 0 < z) (hk : 0 < k) (hp0 : 0 < p0) :
    deriv (fun x ↦ (-p0) * (1 - k * z) * exp ((-k) * z) * cos (k * x)) x = -deriv (fun z ↦ (-p0) * k * z * exp ((-k) * z) * sin (k * x)) z := by
  have hder1 : HasDerivAt (fun x ↦ (-p0) * (1 - k * z) * exp ((-k) * z) * cos (k * x)) _ x :=
    ((hasDerivAt_id' _).const_mul k).cos.const_mul ((-p0) * (1 - k * z) * exp ((-k) * z))
  have hder2 : HasDerivAt (fun z ↦ (-p0) * k * z * exp ((-k) * z) * sin (k * x)) _ z :=
    (((hasDerivAt_id' _).const_mul ((-p0) * k)).fun_mul ((hasDerivAt_id' _).const_mul (-k)).exp).mul_const (sin (k * x))
  rw [hder1.deriv, hder2.deriv]
  ring

/-- The stresses satisfy the equilibrium equation in the depth direction, ∂szz/∂z = −∂σxz/∂x. -/
theorem stress_equilibrium_in_depth (x z k p0 : ℝ) (hx : 0 < x) (hz : 0 < z) (hk : 0 < k) (hp0 : 0 < p0) :
    deriv (fun z ↦ (-p0) * (1 + k * z) * exp ((-k) * z) * cos (k * x)) z = -deriv (fun x ↦ (-p0) * k * z * exp ((-k) * z) * sin (k * x)) x := by
  have hder1 : HasDerivAt (fun z ↦ (-p0) * (1 + k * z) * exp ((-k) * z) * cos (k * x)) _ z :=
    (((((hasDerivAt_id' _).const_mul k).const_add 1).const_mul (-p0)).fun_mul ((hasDerivAt_id' _).const_mul (-k)).exp).mul_const (cos (k * x))
  have hder2 : HasDerivAt (fun x ↦ (-p0) * k * z * exp ((-k) * z) * sin (k * x)) _ x :=
    ((hasDerivAt_id' _).const_mul k).sin.const_mul ((-p0) * k * z * exp ((-k) * z))
  rw [hder1.deriv, hder2.deriv]
  ring

/-- At the surface z = 0, the normal stress szz equals −p0·cos(kx), the negative of the applied pressure. -/
theorem surface_normal_stress_eq_neg_pressure (x k p0 : ℝ) (hx : 0 < x) (hk : 0 < k) (hp0 : 0 < p0) :
    (-p0) * (1 + k * 0) * exp ((-k) * 0) * cos (k * x) = (-p0) * cos (k * x) := by
  norm_num

/-- Hooke's law in plane strain, applied to sxx and szz, gives the strain along the interface exx = −[(1+nu)·p0/Ey]·(1−2·nu−kz)·exp(−kz)·cos(kx). -/
theorem hooke_law_gives_strain_along_interface (x z k p0 Ey nu exx sxx szz : ℝ) (hx : 0 < x) (hz : 0 < z) (hk : 0 < k) (hp0 : 0 < p0)
    (hEy : 0 < Ey) (hnu : 0 < nu)
    (eexx : exx = (-(1 + nu)) * p0 / Ey * (1 - 2 * nu - k * z) * exp ((-k) * z) * cos (k * x))
    (esxx : sxx = (-p0) * (1 - k * z) * exp ((-k) * z) * cos (k * x))
    (eszz : szz = (-p0) * (1 + k * z) * exp ((-k) * z) * cos (k * x)) :
    (1 + nu) / Ey * ((1 - nu) * sxx - nu * szz) = exx := by
  subst eszz esxx eexx
  ring

/-- Hooke's law in plane strain, applied to sxx and szz, gives the strain in the depth direction ezz = −[(1+nu)·p0/Ey]·(1−2·nu+kz)·exp(−kz)·cos(kx). -/
theorem hooke_law_gives_strain_in_depth (x z k p0 Ey nu ezz sxx szz : ℝ) (hx : 0 < x) (hz : 0 < z) (hk : 0 < k) (hp0 : 0 < p0)
    (hEy : 0 < Ey) (hnu : 0 < nu)
    (eezz : ezz = (-(1 + nu)) * p0 / Ey * (1 - 2 * nu + k * z) * exp ((-k) * z) * cos (k * x))
    (esxx : sxx = (-p0) * (1 - k * z) * exp ((-k) * z) * cos (k * x))
    (eszz : szz = (-p0) * (1 + k * z) * exp ((-k) * z) * cos (k * x)) :
    (1 + nu) / Ey * ((1 - nu) * szz - nu * sxx) = ezz := by
  subst eszz esxx eezz
  ring

/-- The derivative with respect to z of the displacement into the wafer, [(1+nu)·p0/(Ey·k)]·(2−2·nu+kz)·exp(−kz)·cos(kx), equals the strain ezz. -/
theorem depth_derivative_of_displacement_eq_strain (x z k p0 Ey nu ezz : ℝ) (hx : 0 < x) (hz : 0 < z) (hk : 0 < k) (hp0 : 0 < p0)
    (hEy : 0 < Ey) (hnu : 0 < nu)
    (eezz : ezz = (-(1 + nu)) * p0 / Ey * (1 - 2 * nu + k * z) * exp ((-k) * z) * cos (k * x)) :
    deriv (fun z ↦ (1 + nu) * p0 / (Ey * k) * (2 - 2 * nu + k * z) * exp ((-k) * z) * cos (k * x)) z = ezz := by
  subst eezz
  have hder : HasDerivAt (fun z ↦ (1 + nu) * p0 / (Ey * k) * (2 - 2 * nu + k * z) * exp ((-k) * z) * cos (k * x)) _ z :=
    (((((hasDerivAt_id' _).const_mul k).const_add (2 - 2 * nu)).const_mul ((1 + nu) * p0 / (Ey * k))).fun_mul ((hasDerivAt_id' _).const_mul (-k)).exp).mul_const (cos (k * x))
  rw [hder.deriv]
  field_simp
  ring

/-- With k = 2π/LL, the stored energy per unit area Es·k·hh²/8 equals π·Es·hh²/(4·LL). -/
theorem stored_energy_in_terms_of_wavelength (hh LL Es : ℝ) (hhh : 0 < hh) (hLL : 0 < LL) (hEs : 0 < Es) :
    Es * (2 * π / LL) * hh ^ 2 / 8 = π * Es * hh ^ 2 / (4 * LL) := by
  ring

/-- At the closing pressure amplitude P = Es·k·hh/2, the expression P²/(2·Es·k) for the bulk energy of both wafers per unit area equals the expression Es·k·hh²/8 for the surface work. -/
theorem bulk_energy_eq_surface_work_at_closing_pressure (k hh Es : ℝ) (hk : 0 < k) (hhh : 0 < hh) (hEs : 0 < Es) :
    (Es * k * hh / 2) ^ 2 / (2 * Es * k) = Es * k * hh ^ 2 / 8 := by
  field_simp
  ring

end ElasticStressesAndStoredEnergyIn
